import Mathlib

/-!
# Reversal of a magnetic bit during solder reflow: probability and curvature of the stability factor

A magnetic bit with two equal-energy states undergoes a reflow whose absolute temperature T is parabolic in time near its peak Ts. It jumps either way at rate f0·exp(−Δ(T)), with constant f0 and stability factor Δ = Eb/(kB·T). L is the expected number of jumps, the time integral of this rate. The reversal probability P, initially zero, obeys dP/dL = 1−2P.

Let a = −Δ′(Ts) and b = Δ″(Ts), with derivatives in T. To first order, the curvature of Δ multiplies the tangent-approximation value of L by 1−ε, where ε = 3b/(8a²).

The barrier Eb = E0(1−T/Tc)ⁿ has exponent n and vanishes at Tc > Ts. With z = Ts/(Tc−Ts), one has a = Δ(Ts)(1+nz)/Ts and b = Δ(Ts)[2+2nz+n(n−1)z²]/Ts². For n = 2, the only nonlinear term of Δ is proportional to 1/T. The fractional depth below the peak is v = (Ts−T)/Ts.
-/

open Real

namespace ReversalOfAMagneticBitDuring

/-- For a positive expected number of jumps L, the reversal probability P = (1 − exp(−2L))/2 satisfies dP/dL = 1 − 2P. -/
theorem reversal_probability_solves_rate_equation (L : ℝ) (hL : 0 < L) :
    deriv (fun L ↦ (1 - exp ((-2) * L)) / 2) L = 1 - 2 * ((1 - exp ((-2) * L)) / 2) := by
  have hder : HasDerivAt (fun L ↦ (1 - exp ((-2) * L)) / 2) _ L :=
    (((hasDerivAt_id' _).const_mul (-2)).exp.const_sub 1).div_const 2
  rw [hder.deriv]
  ring

/-- For positive n and z, the ratio [2 + 2nz + n(n − 1)z²]/(1 + nz)², which is Δ(Ts)·b/a² for the power-law barrier, equals 1 + (1 − nz²)/(1 + nz)². -/
theorem power_law_barrier_curvature_ratio_identity (z n : ℝ) (hz : 0 < z) (hn : 0 < n) :
    (2 + 2 * n * z + n * (n - 1) * z ^ 2) / (1 + n * z) ^ 2 = 1 + (1 - n * z ^ 2) / (1 + n * z) ^ 2 := by
  field_simp
  ring

/-- At T = Ts(1 − v), with Ts > 0, v > 0 and v ≠ 1, the inverse temperature 1/T minus its tangent at the peak Ts equals the quadratic Taylor term (2/Ts³)(v·Ts)²/2 divided by 1 − v. -/
theorem inverse_temperature_tangent_remainder (Ts v : ℝ) (hTs : 0 < Ts) (hv : 0 < v) (hne : Ts * (1 - v) ≠ 0) (hne1 : 2 * (1 - v) ≠ 0) :
    1 / (Ts * (1 - v)) - 1 / Ts - v / Ts = 2 / Ts ^ 3 * (v * Ts) ^ 2 / (2 * (1 - v)) := by
  grind

end ReversalOfAMagneticBitDuring
